import Mathlib

/-!
# Ion-induced hole charge under a gate oxide: ripple capacitance and a Gaussian trial profile

An ion deposits holes in a sheet at z = 0, between a semiconductor (z < 0, absolute permittivity es) and an oxide (thickness ds, absolute permittivity eo) under a fixed-potential gate. A unit-amplitude potential ripple cos(kx), with wavenumber k and position x along the sheet, continues as cos(kx)·sinh(k(ds − z))/sinh(k·ds) in the oxide and cos(kx)·exp(kz) in the semiconductor. Ck is its capacitance per area.

The holes are conserved and drift with constant mobility μ; the potential is locally charge density divided by a constant capacitance per area C. Over a uniform background density σ₀, linearized spreading of a point charge Q gives the trial enclosed charge Q(1 − exp(−a/w)). Here a = πr² is the area within radius r, and w = 4πμσ₀t/C is the spreading area at time t. gtest is the trial density divided by its central value Q/w.
-/

open Real

namespace IonInducedHoleChargeUnderA

/-- For the unit-amplitude potential ripple, the electric flux densities leaving the sheet into the oxide and into the semiconductor add up, at x > 0, to Ck·cos(kx), where Ck = eo·k·coth(k·ds) + es·k. -/
theorem ripple_flux_eq_capacitance_mul_potential (k ds eo es x Ck : ℝ) (hk : 0 < k) (hds : 0 < ds) (heo : 0 < eo) (hes : 0 < es)
    (hx : 0 < x) (eCk : Ck = eo * k * cosh (k * ds) / sinh (k * ds) + es * k) :
    (-eo) * deriv (fun z ↦ cos (k * x) * sinh (k * (ds - z)) / sinh (k * ds)) 0 + es * deriv (fun z ↦ cos (k * x) * exp (k * z)) 0 = Ck * cos (k * x) := by
  subst eCk
  have hder1 : HasDerivAt (fun z ↦ cos (k * x) * sinh (k * (ds - z)) / sinh (k * ds)) _ 0 :=
    ((((hasDerivAt_id' _).const_sub ds).const_mul k).sinh.const_mul (cos (k * x))).div_const (sinh (k * ds))
  have hder2 : HasDerivAt (fun z ↦ cos (k * x) * exp (k * z)) _ 0 :=
    ((hasDerivAt_id' _).const_mul k).exp.const_mul (cos (k * x))
  rw [hder1.deriv, hder2.deriv]
  simp
  ring

/-- The trial enclosed charge divided by its central density, w(1 − exp(−a/w)), has as its derivative with respect to the area a, at a = πr², the Gaussian profile gtest = exp(−πr²/w). -/
theorem trial_enclosed_charge_has_gaussian_density (r w gtest : ℝ) (hr : 0 < r) (hw : 0 < w) (egtest : gtest = exp ((-π) * r ^ 2 / w)) :
    deriv (fun a ↦ w * (1 - exp ((-a) / w))) (π * r ^ 2) = gtest := by
  subst egtest
  have hder : HasDerivAt (fun a ↦ w * (1 - exp ((-a) / w))) _ (π * r ^ 2) :=
    (((hasDerivAt_id' _).fun_neg.div_const w).exp.const_sub 1).const_mul w
  rw [hder.deriv]
  field_simp

end IonInducedHoleChargeUnderA
